import Mathlib

/-!
# Oxygen pressure in a titanium-pumped duct: end conditions at the cap

Oxygen enters a tube at x = 0 in steady free-molecular flow, and a cap closes the tube at x = Ls. A lengthwise titanium stripe pumps with constant speed s per unit length. The throughput toward the cap is taken to be −cs·P′(x), where P is the pressure, the prime means d/dx, and the constant cs is conductance times length. Then cs·P″ = s·P, and the attenuation length is ls = √(cs/s).

For a cap that does not pump, the pressure divided by the pressure at the cap is cosh((Ls − x)/ls). For a cap with pumping speed S, this ratio is cosh((Ls − x)/ls) + bs·sinh((Ls − x)/ls), where bs = S/Z and Z = √(cs·s) = cs/ls. The quantities Ls, ls, cs and bs are positive, and derivatives are taken with respect to x.
-/

open Real

namespace OxygenPressureInATitaniumPumped

/-- The relative pressure profile cosh((Ls − x)/ls) has zero slope at the cap x = Ls, stated here as 1 plus the slope being equal to 1. -/
theorem inert_cap_profile_has_zero_slope_at_cap (Ls ls : ℝ) (hLs : 0 < Ls) (hls : 0 < ls) :
    1 + deriv (fun x ↦ cosh ((Ls - x) / ls)) Ls = 1 := by
  have hder : HasDerivAt (fun x ↦ cosh ((Ls - x) / ls)) _ Ls :=
    (((hasDerivAt_id' _).const_sub Ls).div_const ls).cosh
  rw [hder.deriv]
  norm_num

/-- For the relative pressure profile cosh((Ls − x)/ls) + bs·sinh((Ls − x)/ls), the throughput into the cap per unit cap pressure, −cs times the slope at x = Ls, equals bs·cs/ls. -/
theorem pumping_cap_throughput_per_cap_pressure (Ls ls cs bs : ℝ) (hLs : 0 < Ls) (hls : 0 < ls) (hcs : 0 < cs) (hbs : 0 < bs) :
    (-cs) * deriv (fun x ↦ cosh ((Ls - x) / ls) + bs * sinh ((Ls - x) / ls)) Ls = bs * cs / ls := by
  have hder : HasDerivAt (fun x ↦ cosh ((Ls - x) / ls) + bs * sinh ((Ls - x) / ls)) _ Ls :=
    (((hasDerivAt_id' _).const_sub Ls).div_const ls).cosh.fun_add ((((hasDerivAt_id' _).const_sub Ls).div_const ls).sinh.const_mul bs)
  rw [hder.deriv]
  simp
  ring

end OxygenPressureInATitaniumPumped
